import Mathlib

/-!
# Stationary point of a shallow donor's potential in an electric field

An electron of effective mass m and charge −e (e > 0) is bound to a shallow donor by a Coulomb potential screened by the permittivity ε. A uniform electric field of strength F > 0 acts inside the crystal. Lengths are in units of the donor radius a = 4πεħ²/(me²) and energies in units of 2R, where R = e²/(8πεa) is the effective Rydberg. In the theorems, r is the distance from the donor along the field axis, on the side where the field lowers the electron's potential energy, and f = eFa/(2R) is the dimensionless field strength. The electron's potential energy on this side is −f·r − 1/r.
-/

open Real

namespace StationaryPointOfAShallowDonor

/-- On the downhill side of the field axis, the derivative of the electron's potential energy with respect to the distance r is zero at r = 1/√f. -/
theorem potential_deriv_eq_zero_at_inv_sqrt_field (f : ℝ) (hf : 0 < f) :
    deriv (fun r ↦ (-f) * r - 1 / r) (1 / √f) = 0 := by
  have hder : HasDerivAt (fun r ↦ (-f) * r - 1 / r) _ (1 / √f) :=
    ((hasDerivAt_id' _).const_mul (-f)).fun_sub ((hasDerivAt_const _ 1).fun_div (hasDerivAt_id' _) (by positivity))
  rw [hder.deriv]
  grind

/-- At the distance 1/√f on the downhill side, the electron's potential energy is −2√f. -/
theorem potential_at_inv_sqrt_field (f : ℝ) (hf : 0 < f) :
    (-f) * (1 / √f) - 1 / (1 / √f) = (-2) * √f := by
  field_simp
  rw [Real.sq_sqrt (by positivity)]
  ring

end StationaryPointOfAShallowDonor
